import Mathlib

/-!
# Algebraic identities for Gauss's transformation in the capacitance of an interdigitated detector

An interdigitated metal-semiconductor-metal detector has two metal combs on the surface of a semiconductor. For an infinite periodic array of perfectly conducting fingers of zero thickness, with no space charge in the semiconductor and no charge on the bare surface, the capacitance per gap contains a ratio of complete elliptic integrals. Gauss's transformation changes their modulus. It is applied to the integral I(a, b) = ∫ dx/√((x² + a²)(x² + b²)) from x = 0 to ∞, with the substitution u = (x − ab/x)/2.

Here x is the integration variable, not a position in the detector, and a and b are the two parameters of the integral. All three are positive real numbers. The theorems are the algebraic identities for the two factors u² + ab and u² + ((a + b)/2)² of the transformed integrand.
-/

open Real

namespace AlgebraicIdentitiesForGaussSTransformation

/-- For the substitution u = (x − ab/x)/2, the factor u² + ab, which contains the square of the geometric mean of a and b, equals (x² + ab)²/(4x²). -/
theorem gauss_substitution_geometric_mean_factor (x a b : ℝ) (hx : 0 < x) (ha : 0 < a) (hb : 0 < b) :
    ((x - a * b / x) / 2) ^ 2 + a * b = (x ^ 2 + a * b) ^ 2 / (4 * x ^ 2) := by
  field_simp
  ring

/-- For the same u, the factor u² + ((a + b)/2)², which contains the square of the arithmetic mean of a and b, equals (x² + a²)(x² + b²)/(4x²). -/
theorem gauss_substitution_arithmetic_mean_factor (x a b : ℝ) (hx : 0 < x) (ha : 0 < a) (hb : 0 < b) :
    ((x - a * b / x) / 2) ^ 2 + ((a + b) / 2) ^ 2 = (x ^ 2 + a ^ 2) * (x ^ 2 + b ^ 2) / (4 * x ^ 2) := by
  field_simp
  ring

end AlgebraicIdentitiesForGaussSTransformation
